import Mathlib

/-!
# The 2p resonant term in the two-photon decay 3s → 1s of hydrogen

Hydrogen decays from 3s to 1s by emitting two photons, with the 2p level lying in between. The electron is nonrelativistic and spinless, the nucleus infinitely heavy, and the coupling electric-dipole in lowest order. Atomic units are used.

The transition energies are w1 = E(3s) − E(2p) = 1/8 − 1/18 and w2 = E(2p) − E(1s) = 1/2 − 1/8, with sum Dl = w1 + w2, difference DD = w2 − w1 and product u1 = w1·w2. The photon energies are w and wp = Dl − w, with product uu = w·wp.

In the length form, 2p contributes A·[1/(w − w1) + 1/(w2 − w)] to the amplitude, one term per emission order, where A is the product of the 1s–2p and 2p–3s radial dipole integrals. The velocity form multiplies this contribution by u1/uu. The theorems are algebraic identities for these expressions, with A omitted.
-/

open Real

namespace ThePResonantTermInThe

/-- For w > 0 and away from the poles, the 2p terms of the two emission orders, 1/(w − w1) and 1/(w2 − w), add to DD/(uu − u1), a single pole in the product uu of the photon energies. -/
theorem length_form_pole_terms_combine (w w1 w2 DD u1 Dl wp uu : ℝ) (hw : 0 < w) (hne : w - w1 ≠ 0) (hne1 : w2 - w ≠ 0)
    (hne2 : uu - u1 ≠ 0) (ew1 : w1 = 1 / 8 - 1 / 18) (ew2 : w2 = 1 / 2 - 1 / 8)
    (eDD : DD = w2 - w1) (eu1 : u1 = w1 * w2) (eDl : Dl = w1 + w2) (ewp : wp = Dl - w)
    (euu : uu = w * wp) :
    1 / (w - w1) + 1 / (w2 - w) = DD / (uu - u1) := by
  subst euu ewp eDl eu1 eDD ew2 ew1
  grind

/-- For w > 0, uu ≠ 0 and away from the poles, the velocity-form 2p term, which is the sum of the two pole terms times u1/uu, equals the length-form term DD/(uu − u1) minus DD/uu. -/
theorem velocity_form_resonant_term_eq_length_form_minus_correction (w w1 w2 DD u1 Dl wp uu : ℝ) (hw : 0 < w) (hne : uu ≠ 0) (hne1 : w - w1 ≠ 0)
    (hne2 : w2 - w ≠ 0) (hne3 : uu - u1 ≠ 0) (ew1 : w1 = 1 / 8 - 1 / 18)
    (ew2 : w2 = 1 / 2 - 1 / 8) (eDD : DD = w2 - w1) (eu1 : u1 = w1 * w2) (eDl : Dl = w1 + w2)
    (ewp : wp = Dl - w) (euu : uu = w * wp) :
    (1 / (w - w1) + 1 / (w2 - w)) * u1 / uu = DD / (uu - u1) - DD / uu := by
  subst euu ewp eDl eu1 eDD ew2 ew1
  grind

end ThePResonantTermInThe
